import Mathlib

/-!
# Coefficients in the Leggett equation for the spin current of a Fermi liquid

In a degenerate, weakly polarised, neutral Fermi liquid in a uniform field, the steady-state spin current Jᵢ and spin density M obey Jᵢ − μ M×Jᵢ = −D₀ ∂ᵢM to leading order in gradients. The theorems check algebra for the coefficients in its derivation.

Here nn is the density n, pF the Fermi momentum, ms the effective mass m*, and hb is ħ. Both Nf and NS denote the density of states of both spins, N₀ = 3nm*/pF². With spin-antisymmetric Landau parameters F₀ᵃ and F₁ᵃ (F1), A0 is A₀ = 1 + F₀ᵃ and A1 is A₁ = 1 + F₁ᵃ/3, both assumed positive. Further, tD is the spin-diffusion time τ_D, wL the Larmor frequency ω_L, lamS is λ = 1/A₀ − 1/A₁, and muS is μ = −2A₀λτ_D/(ħN₀). Kᵢ is the spin-weighted momentum density, with conjugate field wᵢ = A₁Kᵢ/(nm*).
-/

open Real

namespace CoefficientsInTheLeggettEquationFor

/-- At the equilibrium polarisation M_eq = N₀ħω_L/(2A₀), the product μM_eq equals −λω_Lτ_D. -/
theorem mu_times_equilibrium_polarisation (A0 A1 tD hb Nf wL lamS muS : ℝ) (hA0 : 0 < A0) (hA1 : 0 < A1) (htD : 0 < tD)
    (hhb : 0 < hb) (hNf : 0 < Nf) (hwL : 0 < wL) (elamS : lamS = 1 / A0 - 1 / A1)
    (emuS : muS = (-2) * A0 * lamS * tD / (hb * Nf)) :
    muS * Nf * hb * wL / (2 * A0) = (-lamS) * wL * tD := by
  subst emuS elamS
  field_simp

/-- In the energy density, the coefficients of Kᵢ·Kᵢ from displacing the Fermi spheres, 1/(2nm*), and from the Landau interaction, F₁ᵃ/(2N₀pF²), add up to (1 + F₁ᵃ/3)/(2nm*). -/
theorem kinetic_plus_landau_energy_coefficient (F1 pF ms nn NS : ℝ) (hpF : 0 < pF) (hms : 0 < ms) (hnn : 0 < nn)
    (eNS : NS = 3 * nn * ms / pF ^ 2) :
    1 / (2 * nn * ms) + F1 / (2 * NS * pF ^ 2) = (1 + F1 / 3) / (2 * nn * ms) := by
  subst eNS
  field_simp

/-- The coefficient A₁/(nm*) of Kᵢ in the conjugate field wᵢ, multiplied by pF²/3, equals A₁/N₀. -/
theorem conjugate_field_coefficient_via_density_of_states (A1 pF ms nn NS : ℝ) (hA1 : 0 < A1) (hpF : 0 < pF) (hms : 0 < ms) (hnn : 0 < nn)
    (eNS : NS = 3 * nn * ms / pF ^ 2) :
    pF ^ 2 / 3 * A1 / (nn * ms) = A1 / NS := by
  subst eNS
  field_simp

/-- The coefficient nA₀/N₀ of −∂ᵢM in the equation of motion of Kᵢ, multiplied by τ_D/m*, equals the diffusion constant D₀ = v_F²A₀τ_D/3, where v_F = pF/m* is the Fermi velocity. -/
theorem gradient_coefficient_eq_diffusion_constant (A0 tD pF ms nn NS : ℝ) (hA0 : 0 < A0) (htD : 0 < tD) (hpF : 0 < pF) (hms : 0 < ms)
    (hnn : 0 < nn) (eNS : NS = 3 * nn * ms / pF ^ 2) :
    nn * A0 * tD / (NS * ms) = (pF / ms) ^ 2 * A0 * tD / 3 := by
  subst eNS
  field_simp

/-- The coefficient 2τ_D(A₀ − A₁)/(ħN₀A₁) of M×Jᵢ in the steady-state balance of the spin current equals μ. -/
theorem spin_rotation_coefficient_eq_mu (A0 A1 tD hb Nf lamS muS : ℝ) (hA0 : 0 < A0) (hA1 : 0 < A1) (htD : 0 < tD) (hhb : 0 < hb)
    (hNf : 0 < Nf) (elamS : lamS = 1 / A0 - 1 / A1)
    (emuS : muS = (-2) * A0 * lamS * tD / (hb * Nf)) :
    2 * tD * (A0 - A1) / (hb * Nf * A1) = muS := by
  subst emuS elamS
  field_simp
  ring

end CoefficientsInTheLeggettEquationFor
